import Mathlib

/-!
# Refractive index from the normal-incidence reflection amplitude: two identities for error propagation

Light arrives at normal incidence from air (index 1) on a smooth, bare, nonmagnetic half-space of refractive index N. At the surface the reflected electric field is −ρ times the incident field, where ρ = (N − 1)/(N + 1). Inverting this gives N = (1 + ρ)/(1 − ρ). For a metal, N and ρ are complex, and N is inferred from the measured reflectance |ρ|² and the phase of ρ. Propagating the measurement errors to N uses expressions for dN/dρ and N² − 1 in terms of ρ.

In the theorems, p stands for ρ, the negative of the ratio of reflected to incident field, so (1 + p)/(1 − p) is the index N. Both theorems take p to be real, positive and different from 1.
-/

open Real

namespace RefractiveIndexFromTheNormalIncidence

/-- For real p > 0 with p ≠ 1, the derivative of the index N = (1 + p)/(1 − p) with respect to p is 2/(1 − p)². -/
theorem deriv_index_wrt_reflection_amplitude (p : ℝ) (hp : 0 < p) (hne : 1 - p ≠ 0) (hne1 : (1 - p) ^ 2 ≠ 0) :
    deriv (fun p ↦ (1 + p) / (1 - p)) p = 2 / (1 - p) ^ 2 := by
  have hder : HasDerivAt (fun p ↦ (1 + p) / (1 - p)) _ p :=
    ((hasDerivAt_id' _).const_add 1).fun_div ((hasDerivAt_id' _).const_sub 1) hne
  rw [hder.deriv]
  ring

/-- For real p > 0 with p ≠ 1, the index N = (1 + p)/(1 − p) satisfies N² − 1 = 4p/(1 − p)². -/
theorem index_sq_sub_one_in_terms_of_reflection_amplitude (p : ℝ) (hp : 0 < p) (hne : 1 - p ≠ 0) (hne1 : (1 - p) ^ 2 ≠ 0) :
    ((1 + p) / (1 - p)) ^ 2 - 1 = 4 * p / (1 - p) ^ 2 := by
  field_simp
  ring

end RefractiveIndexFromTheNormalIncidence
